import Mathlib

/-!
# Fano profile of an autoionising series in a two-channel model of lead

In a two-channel model of lead, the 6p3/2 nd series (closed channel 2) decays into the 6p1/2 continuum (open channel 1). The core has charge zc in elementary charges. The energy from the 6p3/2 limit is −zc²/(2nu²) in hartrees, with nu the effective quantum number of channel 2.

Outside the core the solutions are ψ₁ = φ₁F₁ − r φ₂G₂ and ψ₂ = φ₂F₂ − r φ₁G₁, with core states φ, phase-shifted Coulomb waves F and G, and constant coupling r. The final state a1 ψ₁ + a2 ψ₂ has unit amplitude in channel 1. t is tan π(nu + μ), with μ the quantum defect, and ep is t/r². d1 and d2 are the dipole amplitudes to ψ₁ and ψ₂. The Fano profile parameter is qd = −d2/(r d1), or q where it is taken as positive.
-/

open Real

namespace FanoProfileOfAnAutoionisingSeries

/-- The derivative of the energy with respect to the effective quantum number nu is zc²/nu³, in hartrees. -/
theorem deriv_energy_wrt_effective_quantum_number (nu zc : ℝ) (hnu : 0 < nu) (hzc : 0 < zc) :
    deriv (fun nu ↦ (-zc ^ 2) / (2 * nu ^ 2)) nu = zc ^ 2 / nu ^ 3 := by
  have hder : HasDerivAt (fun nu ↦ (-zc ^ 2) / (2 * nu ^ 2)) _ nu :=
    (hasDerivAt_const _ (-zc ^ 2)).fun_div (((hasDerivAt_id' _).fun_pow 2).const_mul 2) (by positivity)
  rw [hder.deriv]
  field_simp
  ring

/-- With these coefficients a1 and a2, the exponentially growing part of the closed-channel wave vanishes. -/
theorem closed_channel_growing_part_vanishes (r t a1 a2 : ℝ) (hr : 0 < r) (ht : 0 < t) (ea1 : a1 = t / √(t ^ 2 + r ^ 4))
    (ea2 : a2 = (-r) / √(t ^ 2 + r ^ 4)) :
    t * a2 + r * a1 = 0 := by
  subst ea2 ea1
  ring

/-- The squared dipole amplitude to the final state is d1² times the Fano profile in t/r² with parameter qd. -/
theorem sq_dipole_amplitude_eq_fano_profile (r t d1 d2 a1 a2 qd : ℝ) (hr : 0 < r) (ht : 0 < t) (hd1 : 0 < d1) (hd2 : 0 < d2)
    (ea1 : a1 = t / √(t ^ 2 + r ^ 4)) (ea2 : a2 = (-r) / √(t ^ 2 + r ^ 4))
    (eqd : qd = (-d2) / (r * d1)) :
    (d1 * a1 + d2 * a2) ^ 2 = d1 ^ 2 * (qd + t / r ^ 2) ^ 2 / (1 + (t / r ^ 2) ^ 2) := by
  subst eqd ea2 ea1
  field_simp
  rw [Real.sq_sqrt (by positivity)]
  ring

/-- The squared dipole amplitude, written with t and r in place of a1 and a2, is d1² times the Fano profile in t/r² with parameter qd. -/
theorem sq_dipole_amplitude_without_coefficients_eq_fano_profile (r t d1 d2 qd : ℝ) (hr : 0 < r) (ht : 0 < t) (hd1 : 0 < d1) (hd2 : 0 < d2)
    (eqd : qd = (-d2) / (r * d1)) :
    (d1 - r * d2 / t) ^ 2 / (1 + (r ^ 2 / t) ^ 2) = d1 ^ 2 * (qd + t / r ^ 2) ^ 2 / (1 + (t / r ^ 2) ^ 2) := by
  subst eqd
  field_simp
  ring

/-- The slope of the Fano profile with respect to ep is zero at ep = 1/q. -/
theorem fano_profile_deriv_zero_at_inv_q (q : ℝ) (hq : 0 < q) :
    deriv (fun ep ↦ (q + ep) ^ 2 / (1 + ep ^ 2)) (1 / q) = 0 := by
  have hder : HasDerivAt (fun ep ↦ (q + ep) ^ 2 / (1 + ep ^ 2)) _ (1 / q) :=
    (((hasDerivAt_id' _).const_add q).fun_pow 2).fun_div (((hasDerivAt_id' _).fun_pow 2).const_add 1) (by positivity)
  rw [hder.deriv]
  field_simp
  ring

/-- At ep = 1/q the Fano profile has the value 1 + q². -/
theorem fano_profile_value_at_inv_q (q : ℝ) (hq : 0 < q) :
    (q + 1 / q) ^ 2 / (1 + 1 / q ^ 2) = 1 + q ^ 2 := by
  field_simp
  ring

/-- The formula for the averaged squared dipole amplitude below the 6p3/2 limit, written with qd, equals (d1² + d2²)/(1 + r²). -/
theorem averaged_profile_formula_eq_dipole_sum (r d1 d2 qd : ℝ) (hr : 0 < r) (hd1 : 0 < d1) (hd2 : 0 < d2) (eqd : qd = (-d2) / (r * d1)) :
    d1 ^ 2 * (1 + qd ^ 2 * r ^ 2) / (1 + r ^ 2) = (d1 ^ 2 + d2 ^ 2) / (1 + r ^ 2) := by
  subst eqd
  field_simp

end FanoProfileOfAnAutoionisingSeries
